import Mathlib

/-!
# Chemical diffusion of oxygen in Fe-doped SrTiO₃ with carrier trapping

Oxygen diffuses in Fe-doped SrTiO₃ through doubly charged vacancies and holes, at zero current. Free carriers are dilute and ideal; traps are immobile and in local equilibrium.

Fa is the Faraday constant and Q the gas constant times temperature. Free vacancies and holes have concentrations cv and ch, diffusivities Dv and Dh, and conductivities s1 and s2, given by the Nernst–Einstein relation. The differential untrapped fractions xv and xh are the derivatives of free with respect to total concentration of vacancies and holes.

For holes trapped at iron, with vacancies untrapped, p is the free and hs the total hole concentration, m the total iron concentration, k the mass-action constant of hole release (Fe⁴⁺ to Fe³⁺ plus a free hole), and fs the fraction of iron present as Fe⁴⁺. The differential untrapped fraction of holes is then chis = 1/(1 + m(1 − fs)²/k).
-/

open Real

namespace ChemicalDiffusionOfOxygenInFe

/-- The chemical diffusion coefficient, written with the conductivities and concentrations of the free carriers, equals a weighted sum of their diffusivities. Each diffusivity is multiplied by the carrier's own differential untrapped fraction and the transference number of the other carrier. -/
theorem chemical_diffusion_coefficient_eq_weighted_carrier_diffusivities (Fa Q cv Dv Dh ch xv xh s1 s2 : ℝ) (hFa : 0 < Fa) (hQ : 0 < Q) (hcv : 0 < cv)
    (hDv : 0 < Dv) (hDh : 0 < Dh) (hch : 0 < ch) (hxv : 0 < xv) (hxh : 0 < xh)
    (es1 : s1 = 4 * Fa ^ 2 * cv * Dv / Q) (es2 : s2 = Fa ^ 2 * ch * Dh / Q) :
    Q / (4 * Fa ^ 2) * s1 * s2 / (s1 + s2) * (xv / cv + 4 * xh / ch) = s2 / (s1 + s2) * xv * Dv + s1 / (s1 + s2) * xh * Dh := by
  subst es2 es1
  field_simp

/-- The derivative of the total hole concentration with respect to the free hole concentration equals the reciprocal of the differential untrapped fraction chis. -/
theorem deriv_total_holes_eq_inv_differential_untrapped_fraction (p k m fs chis : ℝ) (hp : 0 < p) (hk : 0 < k) (hm : 0 < m)
    (hne : 1 + m * (1 - fs) ^ 2 / k ≠ 0) (hne1 : chis ≠ 0) (efs : fs = p / (k + p))
    (echis : chis = 1 / (1 + m * (1 - fs) ^ 2 / k)) :
    deriv (fun p ↦ p + m * p / (k + p)) p = 1 / chis := by
  subst echis efs
  have hder : HasDerivAt (fun p ↦ p + m * p / (k + p)) _ p :=
    (hasDerivAt_id' _).fun_add (((hasDerivAt_id' _).const_mul m).fun_div ((hasDerivAt_id' _).const_add k) (by positivity))
  rw [hder.deriv]
  field_simp
  ring

/-- In terms of the free hole concentration, the reciprocal of the differential untrapped fraction of holes is 1 + m k/(k + p)². -/
theorem inv_differential_untrapped_fraction_from_free_holes (p k m fs chis : ℝ) (hp : 0 < p) (hk : 0 < k) (hm : 0 < m)
    (hne : 1 + m * (1 - fs) ^ 2 / k ≠ 0) (hne1 : chis ≠ 0) (efs : fs = p / (k + p))
    (echis : chis = 1 / (1 + m * (1 - fs) ^ 2 / k)) :
    1 / chis = 1 + m * k / (k + p) ^ 2 := by
  subst echis efs
  field_simp
  ring

end ChemicalDiffusionOfOxygenInFe
